import Mathlib

/-!
# Etching of silicon by argon ions and fluorine atoms

Ar⁺ ions and F atoms strike a silicon surface with constant, uniform fluxes Gi and Gn (particles per area and time). The surface has Ns sites per area, each empty or holding one F atom. F atoms stick only on empty sites, with probability sn. Fluorine and silicon leave only together, through ion impact, and cleared sites are empty. Covered sites are cleared independently of their neighbours. Y is the mean number of silicon atoms removed per ion at full coverage, and nu the mean number of F atoms leaving per removed silicon atom. The stationary fraction of covered sites is th; q is the covered fraction at time zero and tht that at time t. The steady etch rate, rate, is the number of silicon atoms removed per area and time at coverage th.
-/

open Real

namespace EtchingOfSiliconByArgonIons

/-- At the stationary coverage, the rate at which F atoms stick to the surface equals the rate at which they leave with removed silicon. -/
theorem fluorine_gain_eq_loss_at_stationary_coverage (Gn Gi sn nu Y th : ℝ) (hGn : 0 < Gn) (hGi : 0 < Gi) (hsn : 0 < sn) (hnu : 0 < nu)
    (hY : 0 < Y) (eth : th = sn * Gn / (sn * Gn + nu * Y * Gi)) :
    sn * Gn * (1 - th) = nu * Y * Gi * th := by
  subst eth
  field_simp
  ring

/-- The reciprocal of the steady etch rate is the sum of an ion term, 1/(Y·Gi), and a fluorine term, nu/(sn·Gn). -/
theorem reciprocal_etch_rate_eq_ion_term_add_neutral_term (Gn Gi sn nu Y th rate : ℝ) (hGn : 0 < Gn) (hGi : 0 < Gi) (hsn : 0 < sn) (hnu : 0 < nu)
    (hY : 0 < Y) (eth : th = sn * Gn / (sn * Gn + nu * Y * Gi)) (erate : rate = Y * Gi * th) :
    1 / rate = 1 / (Y * Gi) + nu / (sn * Gn) := by
  subst erate eth
  field_simp

/-- A coverage that relaxes exponentially from q to the stationary value th satisfies the fluorine balance: Ns times its time derivative equals the gain by sticking minus the loss with removed silicon. -/
theorem exponential_relaxation_satisfies_fluorine_balance (Gn Gi sn nu Y Ns t q th tht : ℝ) (hGn : 0 < Gn) (hGi : 0 < Gi) (hsn : 0 < sn)
    (hnu : 0 < nu) (hY : 0 < Y) (hNs : 0 < Ns) (ht : 0 < t) (hq : 0 < q)
    (eth : th = sn * Gn / (sn * Gn + nu * Y * Gi))
    (etht : tht = th + (q - th) * exp ((-t) * (sn * Gn + nu * Y * Gi) / Ns)) :
    Ns * deriv (fun t ↦ sn * Gn / (sn * Gn + nu * Y * Gi) + (q - sn * Gn / (sn * Gn + nu * Y * Gi)) * exp ((-t) * (sn * Gn + nu * Y * Gi) / Ns)) t = sn * Gn * (1 - tht) - nu * Y * Gi * tht := by
  subst etht eth
  have hder : HasDerivAt (fun t ↦ sn * Gn / (sn * Gn + nu * Y * Gi) + (q - sn * Gn / (sn * Gn + nu * Y * Gi)) * exp ((-t) * (sn * Gn + nu * Y * Gi) / Ns)) _ t :=
    ((((hasDerivAt_id' _).fun_neg.mul_const (sn * Gn + nu * Y * Gi)).div_const Ns).exp.const_mul (q - sn * Gn / (sn * Gn + nu * Y * Gi))).const_add (sn * Gn / (sn * Gn + nu * Y * Gi))
  rw [hder.deriv]
  field_simp
  ring

/-- With the mean waiting times Ns/(sn·Gn) of an empty site and Ns/(nu·Y·Gi) of a covered site, Ns divided by nu times their sum equals the steady etch rate obtained from the stationary coverage. -/
theorem etch_rate_from_cycle_time_eq_rate_from_coverage (Gn Gi sn nu Y Ns th rate : ℝ) (hGn : 0 < Gn) (hGi : 0 < Gi) (hsn : 0 < sn)
    (hnu : 0 < nu) (hY : 0 < Y) (hNs : 0 < Ns) (eth : th = sn * Gn / (sn * Gn + nu * Y * Gi))
    (erate : rate = Y * Gi * th) :
    Ns / (nu * (Ns / (sn * Gn) + Ns / (nu * Y * Gi))) = rate := by
  subst erate eth
  field_simp
  ring

/-- At the fluorine flux nu·Y·Gi/sn, the steady etch rate is half of Y·Gi, the rate of a fully covered surface. -/
theorem etch_rate_at_crossing_eq_half_ion_limit (Gi sn nu Y : ℝ) (hGi : 0 < Gi) (hsn : 0 < sn) (hnu : 0 < nu) (hY : 0 < Y) :
    Y * Gi * (sn * (nu * Y * Gi / sn) / (sn * (nu * Y * Gi / sn) + nu * Y * Gi)) = Y * Gi / 2 := by
  field_simp
  ring

/-- At fixed fluorine flux, the derivative of the logarithm of the steady etch rate with respect to the logarithm of the ion flux equals the stationary coverage. -/
theorem log_log_slope_of_etch_rate_in_ion_flux_eq_coverage (Gn Gi sn nu Y th : ℝ) (hGn : 0 < Gn) (hGi : 0 < Gi) (hsn : 0 < sn) (hnu : 0 < nu)
    (hY : 0 < Y) (eth : th = sn * Gn / (sn * Gn + nu * Y * Gi)) :
    Gi * deriv (fun Gi ↦ log (Y * Gi * (sn * Gn / (sn * Gn + nu * Y * Gi)))) Gi = th := by
  subst eth
  have hder : HasDerivAt (fun Gi ↦ log (Y * Gi * (sn * Gn / (sn * Gn + nu * Y * Gi)))) _ Gi :=
    (((hasDerivAt_id' _).const_mul Y).fun_mul ((hasDerivAt_const _ (sn * Gn)).fun_div (((hasDerivAt_id' _).const_mul (nu * Y)).const_add (sn * Gn)) (by positivity))).log (by positivity)
  rw [hder.deriv]
  field_simp
  ring

/-- At fixed ion flux, the derivative of the logarithm of the steady etch rate with respect to the logarithm of the fluorine flux equals the stationary fraction of empty sites. -/
theorem log_log_slope_of_etch_rate_in_fluorine_flux_eq_empty_fraction (Gn Gi sn nu Y th : ℝ) (hGn : 0 < Gn) (hGi : 0 < Gi) (hsn : 0 < sn) (hnu : 0 < nu)
    (hY : 0 < Y) (eth : th = sn * Gn / (sn * Gn + nu * Y * Gi)) :
    Gn * deriv (fun Gn ↦ log (Y * Gi * (sn * Gn / (sn * Gn + nu * Y * Gi)))) Gn = 1 - th := by
  subst eth
  have hder : HasDerivAt (fun Gn ↦ log (Y * Gi * (sn * Gn / (sn * Gn + nu * Y * Gi)))) _ Gn :=
    ((((hasDerivAt_id' _).const_mul sn).fun_div (((hasDerivAt_id' _).const_mul sn).add_const (nu * Y * Gi)) (by positivity)).const_mul (Y * Gi)).log (by positivity)
  rw [hder.deriv]
  field_simp

end EtchingOfSiliconByArgonIons
